import Mathlib

/-!
# Amorphous fraction of silicon under ion implantation with overlapping zones

Ions enter a cold silicon wafer. Each ion makes one amorphous zone of projected area A that runs through the whole layer considered. The zones are placed independently and uniformly, so they may overlap, and no zone recovers. On an area S with opposite edges joined, large enough to hold a zone, a point escapes one zone with probability 1 − A/S. In the limit of large S at fixed dose Φ (ions per unit area), the expected amorphous fraction is f = 1 − exp(−AΦ). The theorems take these expressions as given and prove algebra and calculus steps about them.

In the theorems, x is the ratio A/S, a is the zone area A, and p is the dose Φ. Derivatives are taken with respect to the dose p at fixed a.
-/

open Real

namespace AmorphousFractionOfSiliconUnderIon

/-- The expected fraction of the area covered by two independent zones, 1 − (1 − x)², equals the sum 2x of their separate fractions minus the expected overlap fraction x². -/
theorem two_zone_covered_fraction (x : ℝ) (hx : 0 < x) :
    1 - (1 - x) ^ 2 = 2 * x - x ^ 2 := by
  ring

/-- At positive dose, the derivative of the amorphous fraction f = 1 − exp(−ap) with respect to the dose p equals the zone area a times the crystalline fraction 1 − f. -/
theorem amorphous_fraction_rate_eq_zone_area_mul_crystalline_fraction (a p : ℝ) (ha : 0 < a) (hp : 0 < p) :
    deriv (fun p ↦ 1 - exp ((-a) * p)) p = a * (1 - (1 - exp ((-a) * p))) := by
  have hder : HasDerivAt (fun p ↦ 1 - exp ((-a) * p)) _ p :=
    ((hasDerivAt_id' _).const_mul (-a)).exp.const_sub 1
  rw [hder.deriv]
  ring

/-- At zero dose, the derivative of the amorphous fraction 1 − exp(−ap) with respect to the dose p equals the zone area a. -/
theorem amorphous_fraction_slope_at_zero_dose_eq_zone_area (a : ℝ) (ha : 0 < a) :
    deriv (fun p ↦ 1 - exp ((-a) * p)) 0 = a := by
  have hder : HasDerivAt (fun p ↦ 1 - exp ((-a) * p)) _ 0 :=
    ((hasDerivAt_id' _).const_mul (-a)).exp.const_sub 1
  rw [hder.deriv]
  norm_num

end AmorphousFractionOfSiliconUnderIon
